import Mathlib

/-!
# An ion in a semiconductor: head-on energy transfer to an electron and slowing along the track

An ion moves on a straight track through a homogeneous semiconductor and loses energy to electrons.

The first theorem concerns a head-on, nonrelativistic, elastic collision with a free electron at rest. Here av is the ion's mass, bv the electron's mass and zv the ion's initial speed. The electron is taken to leave with speed 2·av·zv/(av + bv), and momentum conservation fixes the ion's final velocity.

The second theorem concerns a model in which the linear energy transfer (LET), the energy lost per unit length, is inversely proportional to the ion's kinetic energy E. Here av is the kinetic energy at a reference point of the track, bv is the LET at that point, and yv is the distance measured backward from it, against the motion. The LET at energy E is then bv·av/E.

All variables are positive.
-/

open Real

namespace AnIonInASemiconductorHead

/-- The ion's kinetic energy after the head-on collision, plus a transfer equal to the fraction 4·av·bv/(av + bv)² of its initial kinetic energy, equals that initial kinetic energy av·zv²/2. -/
theorem head_on_transfer_balances_kinetic_energy (av bv zv : ℝ) (hav : 0 < av) (hbv : 0 < bv) (hzv : 0 < zv) :
    av * (zv - bv * (2 * av * zv / (av + bv)) / av) ^ 2 / 2 + 4 * av * bv / (av + bv) ^ 2 * (av * zv ^ 2 / 2) = av * zv ^ 2 / 2 := by
  field_simp
  ring

/-- The energy profile E = √(av² + 2·bv·av·yv) has the derivative bv·av/E with respect to the backward distance yv, which is the model's LET at the energy E. -/
theorem backward_derivative_of_energy_profile_eq_let (av bv yv : ℝ) (hav : 0 < av) (hbv : 0 < bv) (hyv : 0 < yv) :
    deriv (fun yv ↦ √(av ^ 2 + 2 * bv * av * yv)) yv = bv * av / √(av ^ 2 + 2 * bv * av * yv) := by
  have hder : HasDerivAt (fun yv ↦ √(av ^ 2 + 2 * bv * av * yv)) _ yv :=
    (((hasDerivAt_id' _).const_mul (2 * bv * av)).const_add (av ^ 2)).sqrt (by positivity)
  rw [hder.deriv]
  ring

end AnIonInASemiconductorHead
